import Mathlib

/-!
# Gibbs energies and triple points in the Si–N–O predominance diagram

Silicon, Si₃N₄, Si₂N₂O and SiO₂ are pure condensed phases of fixed composition, with pressure-independent Gibbs energies, under ideal N₂ and O₂ at fixed temperature. All Gibbs energies here are divided by RT ln 10. The standard Gibbs energies of formation from Si, N₂ and O₂, per mole of Si, are a for Si₃N₄, b for Si₂N₂O and d for SiO₂. At the actual gas pressures, formation energies per mole of Si are zero for silicon and depend linearly on the log pressures for the compounds.

In the first and last theorems, u = log₁₀[p(N₂)/1 bar] and v = log₁₀[p(O₂)/1 bar]. In the others, u and v are the differences of these logarithms from their values at a triple point: Si/Si₂N₂O/SiO₂ in the theorem whose name ends in oxide_triple_point, Si/Si₃N₄/Si₂N₂O in the rest.
-/

open Real

namespace GibbsEnergiesAndTriplePointsIn

/-- Six times the formation Gibbs energy of Si₂N₂O minus that of Si₃N₄, both per mole of Si at the actual pressures, equals 6(b − a) + u − 3v/2. This is the Gibbs energy of the reaction 2 Si₃N₄ + (3/2) O₂ → 3 Si₂N₂O + N₂. -/
theorem nitride_to_oxynitride_reaction_gibbs_energy (a b u v : ℝ) :
    6 * (b - u / 2 - v / 4) - 6 * (a - 2 * u / 3) = 6 * (b - a) + u - 3 * v / 2 := by
  ring

/-- On the line v = 2u through the triple point, the formation Gibbs energies of Si₃N₄ and Si₂N₂O are equal when each is taken per formula unit. -/
theorem formula_unit_energies_equal_on_slope_two_line (u : ℝ) :
    3 * ((-2) * u / 3) = 2 * ((-u) / 2 - 2 * u / 4) := by
  ring

/-- With the log pressure of N₂ measured from its triple-point value 3a/2, the formation Gibbs energy of Si₃N₄ per mole of Si is −2u/3. -/
theorem nitride_energy_from_nitride_triple_point (a u : ℝ) :
    a - 2 * (3 * a / 2 + u) / 3 = (-2) * u / 3 := by
  ring

/-- With the log pressures measured from the triple point at 3a/2 for N₂ and 4b − 3a for O₂, the formation Gibbs energy of Si₂N₂O per mole of Si is −u/2 − v/4. -/
theorem oxynitride_energy_from_nitride_triple_point (a b u v : ℝ) :
    b - (3 * a / 2 + u) / 2 - (4 * b - 3 * a + v) / 4 = (-u) / 2 - v / 4 := by
  ring

/-- With the log pressures measured from the triple point at 2b − d/2 for N₂ and d for O₂, the formation Gibbs energy of Si₂N₂O per mole of Si is −u/2 − v/4. -/
theorem oxynitride_energy_from_oxide_triple_point (b d u v : ℝ) :
    b - (2 * b - d / 2 + u) / 2 - (d + v) / 4 = (-u) / 2 - v / 4 := by
  ring

/-- At any pressures of N₂ and O₂, the formation Gibbs energy of Si₂N₂O minus 3/4 of that of Si₃N₄ and 1/4 of that of SiO₂, all per mole of Si, equals the constant b − 3a/4 − d/4. -/
theorem oxynitride_minus_weighted_nitride_and_oxide_energy (a b d u v : ℝ) :
    b - u / 2 - v / 4 - 3 * (a - 2 * u / 3) / 4 - (d - v) / 4 = b - 3 * a / 4 - d / 4 := by
  ring

end GibbsEnergiesAndTriplePointsIn
